import Mathlib

/-!
# Warm-up of a polishing pad with temperature-dependent friction

A well-mixed layer of polishing pad and slurry, of heat capacity C, is warmed by friction. Inlet slurry and surroundings share one constant temperature, and the layer starts at that temperature. Its rise above it at time t is θ. Slurry leaves at the layer temperature, with equal mass flow in and out. The constant G is the surface heat-loss conductance plus the slurry's mass flow rate times its specific heat. The absorbed frictional power is Q(1 − bθ), where Q is the power at θ = 0 and b is the fractional loss of power, relative to Q, per unit temperature rise; b = 0 means constant power. Further, x = Gt/C is dimensionless time, ep = bQ/G is the feedback strength, and Th = Q/G is the plateau rise at constant power.
-/

open Real

namespace WarmUpOfAPolishingPad

/-- The warm-up curve θ = (Q/G)(1 − exp(−Gt/C)) satisfies the energy balance C dθ/dt = Q − Gθ for constant absorbed power. -/
theorem constant_power_warmup_satisfies_energy_balance (t G Q C : ℝ) (ht : 0 < t) (hG : 0 < G) (hQ : 0 < Q) (hC : 0 < C) :
    C * deriv (fun t ↦ Q / G * (1 - exp ((-G) * t / C))) t = Q - G * (Q / G * (1 - exp ((-G) * t / C))) := by
  have hder : HasDerivAt (fun t ↦ Q / G * (1 - exp ((-G) * t / C))) _ t :=
    ((((hasDerivAt_id' _).const_mul (-G)).div_const C).exp.const_sub 1).const_mul (Q / G)
  rw [hder.deriv]
  field_simp
  ring

/-- The derivative of the warm-up curve with respect to b, at fixed time and at b = 0, is −(Q/G)²[1 − (1 + Gt/C) exp(−Gt/C)]. Multiplied by b, this is the first-order correction to the temperature rise. -/
theorem warmup_derivative_in_feedback_coefficient_at_zero (t G Q C : ℝ) (ht : 0 < t) (hG : 0 < G) (hQ : 0 < Q) (hC : 0 < C) (hne : G + 0 * Q ≠ 0) :
    deriv (fun b ↦ Q / (G + b * Q) * (1 - exp ((-(G + b * Q)) * t / C))) 0 = (-(Q / G) ^ 2) * (1 - (1 + G * t / C) * exp ((-G) * t / C)) := by
  have hder : HasDerivAt (fun b ↦ Q / (G + b * Q) * (1 - exp ((-(G + b * Q)) * t / C))) _ 0 :=
    ((hasDerivAt_const _ Q).fun_div (((hasDerivAt_id' _).mul_const Q).const_add G) (by positivity)).fun_mul ((((((hasDerivAt_id' _).mul_const Q).const_add G).fun_neg.mul_const t).div_const C).exp.const_sub 1)
  rw [hder.deriv]
  field_simp
  ring

/-- With friction that weakens linearly as the pad warms, the curve θ = Q/(G + bQ) · (1 − exp(−(G + bQ)t/C)) satisfies the energy balance C dθ/dt = Q(1 − bθ) − Gθ. -/
theorem feedback_warmup_satisfies_energy_balance (t G Q C b : ℝ) (ht : 0 < t) (hG : 0 < G) (hQ : 0 < Q) (hC : 0 < C) (hb : 0 < b) :
    C * deriv (fun t ↦ Q / (G + b * Q) * (1 - exp ((-(G + b * Q)) * t / C))) t = Q * (1 - b * Q / (G + b * Q) * (1 - exp ((-(G + b * Q)) * t / C))) - G * Q / (G + b * Q) * (1 - exp ((-(G + b * Q)) * t / C)) := by
  have hder : HasDerivAt (fun t ↦ Q / (G + b * Q) * (1 - exp ((-(G + b * Q)) * t / C))) _ t :=
    ((((hasDerivAt_id' _).const_mul (-(G + b * Q))).div_const C).exp.const_sub 1).const_mul (Q / (G + b * Q))
  rw [hder.deriv]
  field_simp
  ring

/-- The first-order fractional reduction of the temperature rise, per unit feedback strength, can be written either as (1 − (1 + x)e⁻ˣ)/(1 − e⁻ˣ) or as 1 − x/(eˣ − 1). -/
theorem first_order_fractional_reduction_eq (x : ℝ) (hx : 0 < x) (hne : 1 - exp (-x) ≠ 0) (hne1 : exp x - 1 ≠ 0) :
    (1 - (1 + x) * exp (-x)) / (1 - exp (-x)) = 1 - x / (exp x - 1) := by
  simp only [Real.exp_add, Real.exp_sub, Real.exp_neg]
  field_simp
  ring

/-- The plateau rise with feedback, Th/(1 + ep), exceeds its first-order approximation Th(1 − ep) by Th·ep²/(1 + ep). -/
theorem plateau_sub_first_order_plateau (ep Th : ℝ) (hep : 0 < ep) (hTh : 0 < Th) :
    Th / (1 + ep) - Th * (1 - ep) = Th * ep ^ 2 / (1 + ep) := by
  field_simp
  ring

end WarmUpOfAPolishingPad
